import Mathlib

/-!
# Ballast resistance in a multi-finger snapback clamp: slopes and sensitivities

Identical fingers, each with its own series ballast resistance bal, lie in parallel under a slowly rising current. A finger fires at the trigger voltage Vt1 and then has voltage Vh + res·I at current I, where Vh is the holding voltage and res the on-resistance. The symbol gap is Vt1 − Vh, cur is the largest current a finger survives, and pre is the current an off finger carries at Vt1 (pre < cur).

With pre = 0, a neighbour fires when a conducting finger carries the firing current gap/(res + bal). Requiring that the conducting finger survive until its neighbour fires gives, for ρ = res·cur/gap < 1, the minimum ballast (gap − res·cur)/(cur − pre), which is gap/cur − res at pre = 0. The theorems differentiate these expressions, with gap, cur and res positive.
-/

open Real

namespace BallastResistanceInAMultiFinger

/-- At pre = 0, the derivative of the minimum-ballast expression (gap − res·cur)/(cur − pre) with respect to the pre-trigger current pre is (gap/cur − res)/cur, its value there divided by cur. -/
theorem min_ballast_slope_at_zero_pretrigger_current (gap cur res : ℝ) (hgap : 0 < gap) (hcur : 0 < cur) (hres : 0 < res) (hne : cur - 0 ≠ 0) :
    deriv (fun pre ↦ (gap - res * cur) / (cur - pre)) 0 = (gap / cur - res) / cur := by
  have hder : HasDerivAt (fun pre ↦ (gap - res * cur) / (cur - pre)) _ 0 :=
    (hasDerivAt_const _ (gap - res * cur)).fun_div ((hasDerivAt_id' _).const_sub cur) (by positivity)
  rw [hder.deriv]
  field_simp
  ring

/-- At zero ballast, the derivative of the firing current gap/(res + bal) with respect to the ballast bal is −gap/res². -/
theorem firing_current_slope_at_zero_ballast (gap res : ℝ) (hgap : 0 < gap) (hres : 0 < res) (hne : res + 0 ≠ 0) :
    deriv (fun bal ↦ gap / (res + bal)) 0 = (-gap) / res ^ 2 := by
  have hder : HasDerivAt (fun bal ↦ gap / (res + bal)) _ 0 :=
    (hasDerivAt_const _ gap).fun_div ((hasDerivAt_id' _).const_add res) (by positivity)
  rw [hder.deriv]
  ring

/-- For ρ = res·cur/gap ≠ 1, the minimum-ballast expression R = gap/cur − res has relative sensitivity (gap/R)·∂R/∂gap = 1/(1 − ρ) to the gap between trigger and holding voltage. -/
theorem min_ballast_relative_sensitivity_to_voltage_gap (gap cur res : ℝ) (hgap : 0 < gap) (hcur : 0 < cur) (hres : 0 < res)
    (hne : gap / cur - res ≠ 0) (hne1 : 1 - res * cur / gap ≠ 0) :
    gap * deriv (fun gap ↦ gap / cur - res) gap / (gap / cur - res) = 1 / (1 - res * cur / gap) := by
  have hder : HasDerivAt (fun gap ↦ gap / cur - res) _ gap :=
    ((hasDerivAt_id' _).div_const cur).sub_const res
  rw [hder.deriv]
  field_simp

/-- For ρ = res·cur/gap ≠ 1, the minimum-ballast expression R = gap/cur − res has relative sensitivity (cur/R)·∂R/∂cur = −1/(1 − ρ) to the largest current a finger survives. -/
theorem min_ballast_relative_sensitivity_to_failure_current (gap cur res : ℝ) (hgap : 0 < gap) (hcur : 0 < cur) (hres : 0 < res)
    (hne : gap / cur - res ≠ 0) (hne1 : 1 - res * cur / gap ≠ 0) :
    cur * deriv (fun cur ↦ gap / cur - res) cur / (gap / cur - res) = (-1) / (1 - res * cur / gap) := by
  have hder : HasDerivAt (fun cur ↦ gap / cur - res) _ cur :=
    ((hasDerivAt_const _ gap).fun_div (hasDerivAt_id' _) (by positivity)).sub_const res
  rw [hder.deriv]
  field_simp
  ring

end BallastResistanceInAMultiFinger
